import Mathlib

/-!
# Built-in well field of a periodic polar multiple quantum well

A periodic stack alternates wells of width lw and barriers of width lb, with absolute permittivities ew and eb along the growth axis. The layers are uniform with planar, sharp interfaces, each responds linearly, there is no free charge, and the net voltage across each period is zero. These premises give the well field used here, f = lb/(ew·lb + eb·lw). Here f is the electric field in the well along the growth axis, divided by the zero-field polarisation of the barrier minus that of the well (taken as nonzero). The dimensionless ratio s stands for eb·lw/(ew·lb), and ew·f = 1/(1 + s) is the scaled well field. The local exponent of f in a parameter is the parameter times the derivative of f with respect to it, divided by f, with the other parameters fixed.
-/

open Real

namespace BuiltInWellFieldOfA

/-- The well field per unit polarisation difference is 1/(ew·(1 + s)), with s written out as eb·lw/(ew·lb). -/
theorem well_field_in_terms_of_ratio (lw lb ew eb f : ℝ) (hlw : 0 < lw) (hlb : 0 < lb) (hew : 0 < ew) (heb : 0 < eb)
    (ef : f = lb / (ew * lb + eb * lw)) :
    f = 1 / (ew * (1 + eb * lw / (ew * lb))) := by
  subst ef
  field_simp

/-- The scaled well field 1/(1 + s) equals 1 − s plus the exact remainder s²/(1 + s). -/
theorem scaled_field_small_ratio_expansion (s : ℝ) (hs : 0 < s) :
    1 / (1 + s) = 1 - s + s ^ 2 / (1 + s) := by
  field_simp
  ring

/-- The scaled well field 1/(1 + s) equals 1/s − 1/s² plus the exact remainder 1/(s²·(1 + s)). -/
theorem scaled_field_large_ratio_expansion (s : ℝ) (hs : 0 < s) :
    1 / (1 + s) = 1 / s - 1 / s ^ 2 + 1 / (s ^ 2 * (1 + s)) := by
  field_simp
  ring

/-- The relative error of 1 − s as an approximation to the scaled well field 1/(1 + s) is −s². -/
theorem relative_error_small_ratio_corrected (s : ℝ) (hs : 0 < s) :
    (1 - s) * (1 + s) - 1 = -s ^ 2 := by
  ring

/-- The relative error of 1/s − 1/s² as an approximation to the scaled well field 1/(1 + s) is −1/s². -/
theorem relative_error_large_ratio_corrected (s : ℝ) (hs : 0 < s) :
    (1 / s - 1 / s ^ 2) * (1 + s) - 1 = (-1) / s ^ 2 := by
  field_simp
  ring

/-- The local exponent of the well field in the barrier width is eb·lw/(ew·lb + eb·lw). -/
theorem well_field_exponent_in_barrier_width (lw lb ew eb f : ℝ) (hlw : 0 < lw) (hlb : 0 < lb) (hew : 0 < ew) (heb : 0 < eb)
    (ef : f = lb / (ew * lb + eb * lw)) :
    lb * deriv (fun lb ↦ lb / (ew * lb + eb * lw)) lb / f = eb * lw / (ew * lb + eb * lw) := by
  subst ef
  have hder : HasDerivAt (fun lb ↦ lb / (ew * lb + eb * lw)) _ lb :=
    (hasDerivAt_id' _).fun_div (((hasDerivAt_id' _).const_mul ew).add_const (eb * lw)) (by positivity)
  rw [hder.deriv]
  field_simp
  ring

/-- The local exponent of the well field in the well width is −eb·lw/(ew·lb + eb·lw). -/
theorem well_field_exponent_in_well_width (lw lb ew eb f : ℝ) (hlw : 0 < lw) (hlb : 0 < lb) (hew : 0 < ew) (heb : 0 < eb)
    (ef : f = lb / (ew * lb + eb * lw)) :
    lw * deriv (fun lw ↦ lb / (ew * lb + eb * lw)) lw / f = (-eb) * lw / (ew * lb + eb * lw) := by
  subst ef
  have hder : HasDerivAt (fun lw ↦ lb / (ew * lb + eb * lw)) _ lw :=
    (hasDerivAt_const _ lb).fun_div (((hasDerivAt_id' _).const_mul eb).const_add (ew * lb)) (by positivity)
  rw [hder.deriv]
  field_simp
  ring

/-- The local exponent of the well field in the barrier permittivity is −eb·lw/(ew·lb + eb·lw). -/
theorem well_field_exponent_in_barrier_permittivity (lw lb ew eb f : ℝ) (hlw : 0 < lw) (hlb : 0 < lb) (hew : 0 < ew) (heb : 0 < eb)
    (ef : f = lb / (ew * lb + eb * lw)) :
    eb * deriv (fun eb ↦ lb / (ew * lb + eb * lw)) eb / f = (-eb) * lw / (ew * lb + eb * lw) := by
  subst ef
  have hder : HasDerivAt (fun eb ↦ lb / (ew * lb + eb * lw)) _ eb :=
    (hasDerivAt_const _ lb).fun_div (((hasDerivAt_id' _).mul_const lw).const_add (ew * lb)) (by positivity)
  rw [hder.deriv]
  field_simp
  ring

/-- The local exponent of the well field in the well permittivity is −ew·lb/(ew·lb + eb·lw). -/
theorem well_field_exponent_in_well_permittivity (lw lb ew eb f : ℝ) (hlw : 0 < lw) (hlb : 0 < lb) (hew : 0 < ew) (heb : 0 < eb)
    (ef : f = lb / (ew * lb + eb * lw)) :
    ew * deriv (fun ew ↦ lb / (ew * lb + eb * lw)) ew / f = (-ew) * lb / (ew * lb + eb * lw) := by
  subst ef
  have hder : HasDerivAt (fun ew ↦ lb / (ew * lb + eb * lw)) _ ew :=
    (hasDerivAt_const _ lb).fun_div (((hasDerivAt_id' _).mul_const lb).add_const (eb * lw)) (by positivity)
  rw [hder.deriv]
  field_simp
  ring

end BuiltInWellFieldOfA
